import Mathlib

/-!
# Mean etch rate of a via with polymer-protected sidewalls

A via is etched in identical cycles: deposition for time ts, then etching for time t, with x = t/ts. During deposition, polymer grows at rate gs on all surfaces and no silicon is removed. During etching, polymer clears at rate fs on the floor and ws < fs on the wall, and the bare floor recedes at rate Rs. All rates are constant and switching is instantaneous. The formulas refer to t above the floor clearing time gs·ts/fs, where a cycle gains depth Rs·(t − gs·ts/fs). New wall stays protected if t ≤ gs·ts/ws; equality, x = gs/ws, is the protection limit. The mean etch rate is the depth per cycle divided by the full period ts + t. Dividing by t alone omits the deposition time and overstates the mean rate. All variables are positive.
-/

open Real

namespace MeanEtchRateOfAVia

/-- The depth per cycle divided by the etch time alone, Rs·(1 − gs·ts/(fs·t)), has derivative Rs·gs·ts/(fs·t²) with respect to the etch time t at fixed deposition time. -/
theorem deriv_depth_per_etch_time (gs fs Rs ts t : ℝ) (hgs : 0 < gs) (hfs : 0 < fs) (hRs : 0 < Rs) (hts : 0 < ts)
    (ht : 0 < t) :
    deriv (fun t ↦ Rs * (1 - gs * ts / (fs * t))) t = Rs * gs * ts / (fs * t ^ 2) := by
  have hder : HasDerivAt (fun t ↦ Rs * (1 - gs * ts / (fs * t))) _ t :=
    (((hasDerivAt_const _ (gs * ts)).fun_div ((hasDerivAt_id' _).const_mul fs) (by positivity)).const_sub 1).const_mul Rs
  rw [hder.deriv]
  field_simp
  ring

/-- At the protection limit t = gs·ts/ws, the depth per cycle divided by the etch time alone equals Rs·(1 − ws/fs), which does not contain the polymer growth rate. -/
theorem depth_per_etch_time_at_protection_limit (gs fs ws Rs ts : ℝ) (hgs : 0 < gs) (hfs : 0 < fs) (hws : 0 < ws) (hRs : 0 < Rs)
    (hts : 0 < ts) :
    Rs * (1 - gs * ts / (fs * (gs * ts / ws))) = Rs * (1 - ws / fs) := by
  field_simp

/-- The mean etch rate Rs·(x − gs/fs)/(1 + x) has derivative Rs·(1 + gs/fs)/(1 + x)² with respect to the ratio x of etch time to deposition time. -/
theorem deriv_mean_rate_wrt_time_ratio (gs fs Rs x : ℝ) (hgs : 0 < gs) (hfs : 0 < fs) (hRs : 0 < Rs) (hx : 0 < x) :
    deriv (fun x ↦ Rs * (x - gs / fs) / (1 + x)) x = Rs * (1 + gs / fs) / (1 + x) ^ 2 := by
  have hder : HasDerivAt (fun x ↦ Rs * (x - gs / fs) / (1 + x)) _ x :=
    (((hasDerivAt_id' _).sub_const (gs / fs)).const_mul Rs).fun_div ((hasDerivAt_id' _).const_add 1) (by positivity)
  rw [hder.deriv]
  ring

/-- At the protection limit x = gs/ws, the mean etch rate equals Rs·gs·(1 − ws/fs)/(gs + ws). -/
theorem mean_rate_at_protection_limit (gs fs ws Rs : ℝ) (hgs : 0 < gs) (hfs : 0 < fs) (hws : 0 < ws) (hRs : 0 < Rs) :
    Rs * (gs / ws - gs / fs) / (1 + gs / ws) = Rs * gs * (1 - ws / fs) / (gs + ws) := by
  field_simp
  ring

/-- When the etch time is x·ts with the ratio x held fixed, the derivative of the mean etch rate with respect to the deposition time ts is zero. -/
theorem deriv_mean_rate_zero_at_fixed_time_ratio (gs fs Rs x ts : ℝ) (hgs : 0 < gs) (hfs : 0 < fs) (hRs : 0 < Rs) (hx : 0 < x)
    (hts : 0 < ts) :
    deriv (fun ts ↦ Rs * (x * ts - gs * ts / fs) / (ts + x * ts)) ts = 0 := by
  have hder : HasDerivAt (fun ts ↦ Rs * (x * ts - gs * ts / fs) / (ts + x * ts)) _ ts :=
    ((((hasDerivAt_id' _).const_mul x).fun_sub (((hasDerivAt_id' _).const_mul gs).div_const fs)).const_mul Rs).fun_div ((hasDerivAt_id' _).fun_add ((hasDerivAt_id' _).const_mul x)) (by positivity)
  rw [hder.deriv]
  ring

/-- The mean etch rate at the protection limit, multiplied by 1 + ws/gs, equals Rs·(1 − ws/fs), the value obtained there by dividing the depth by the etch time alone. -/
theorem overstatement_factor_at_protection_limit (gs fs ws Rs : ℝ) (hgs : 0 < gs) (hfs : 0 < fs) (hws : 0 < ws) (hRs : 0 < Rs) :
    (1 + ws / gs) * Rs * gs * (1 - ws / fs) / (gs + ws) = Rs * (1 - ws / fs) := by
  field_simp

end MeanEtchRateOfAVia
